import Mathlib

/-!
# Schottky diode with an inverse-depth donor profile and a flat cap

A Schottky contact on an n-type semiconductor has donor density b/x at depth x ≥ a from the metal and the constant density b/a in the cap of thickness a. The donors are fully ionised, the layer from the metal to depth w ≥ a is empty of carriers, and the material beyond is neutral, with zero field at w. The permittivity e1 is constant, and q1 is the elementary charge. The total voltage v is the constant built-in voltage plus the reverse bias. Charge and capacitance are per unit area. The capacitance as a function of voltage is C = q1·b/(v + v1), where v1 = q1·b·a/(2·e1) is the offset voltage due to the cap; k stands for the product q1·b.
-/

open Real

namespace SchottkyDiodeWithAnInverseDepth

/-- For the depletion charge q1·b·(1 + ln(w/a)) and the total voltage q1·b·(w − a/2)/e1, the ratio of their derivatives with respect to w is e1/w. This ratio is the differential capacitance of the capped diode. -/
theorem capacitance_eq_permittivity_div_depletion_width (w a b q1 e1 : ℝ) (hw : 0 < w) (ha : 0 < a) (hb : 0 < b) (hq1 : 0 < q1) (he1 : 0 < e1)
    (hne : deriv (fun w ↦ q1 * b * (w - a / 2) / e1) w ≠ 0) :
    deriv (fun w ↦ q1 * b * (1 + log (w / a))) w / deriv (fun w ↦ q1 * b * (w - a / 2) / e1) w = e1 / w := by
  have hder1 : HasDerivAt (fun w ↦ q1 * b * (1 + log (w / a))) _ w :=
    ((((hasDerivAt_id' _).div_const a).log (by positivity)).const_add 1).const_mul (q1 * b)
  have hder2 : HasDerivAt (fun w ↦ q1 * b * (w - a / 2) / e1) _ w :=
    (((hasDerivAt_id' _).sub_const (a / 2)).const_mul (q1 * b)).div_const e1
  rw [hder1.deriv, hder2.deriv]
  field_simp

/-- For the capacitance C = k/(v + v1), the sensitivity −d ln C/d ln v, written as −v · d ln C/dv, equals v/(v + v1). -/
theorem sensitivity_of_capacitance_with_offset_voltage (v v1 k : ℝ) (hv : 0 < v) (hv1 : 0 < v1) (hk : 0 < k) :
    (-v) * deriv (fun v ↦ log (k / (v + v1))) v = v / (v + v1) := by
  have hder : HasDerivAt (fun v ↦ log (k / (v + v1))) _ v :=
    ((hasDerivAt_const _ k).fun_div ((hasDerivAt_id' _).add_const v1) (by positivity)).log (by positivity)
  rw [hder.deriv]
  field_simp
  ring

/-- For the capacitance C = q1·b/(v + v1), the profiling expression C³/(q1·e1·(−dC/dv)) equals b/w, the donor density at the depletion edge w = e1·(v + v1)/(q1·b). -/
theorem capacitance_profiling_returns_inverse_depth_density (b q1 e1 v v1 : ℝ) (hb : 0 < b) (hq1 : 0 < q1) (he1 : 0 < e1) (hv : 0 < v) (hv1 : 0 < v1)
    (hne : q1 * e1 * (-deriv (fun v ↦ q1 * b / (v + v1)) v) ≠ 0) :
    (q1 * b / (v + v1)) ^ 3 / (q1 * e1 * (-deriv (fun v ↦ q1 * b / (v + v1)) v)) = b / (e1 * (v + v1) / (q1 * b)) := by
  have hder : HasDerivAt (fun v ↦ q1 * b / (v + v1)) _ v :=
    (hasDerivAt_const _ (q1 * b)).fun_div ((hasDerivAt_id' _).add_const v1) (by positivity)
  rw [hder.deriv]
  field_simp
  ring

end SchottkyDiodeWithAnInverseDepth
